import Mathlib

/-!
# Two algebraic steps in the SO(4,2) description of the hydrogenic atom

After an energy-dependent dilation, the bound states of a nonrelativistic, spinless hydrogenic atom carry a representation of so(4,2). Its fifteen generators include the angular momentum L, the dilated Runge–Lenz vector A, and T₃, whose eigenvalue is the principal quantum number, written nn.

The following are taken as premises. On level nn, L² + A² = 4j(j+1) with j = (nn − 1)/2. The Casimir operator is Q = −3. The sum of squares of the generators is 2(L² + A² + T₃²) − Q.

The generators can also be built from two boson modes a and two boson modes b, with total occupations N_a and N_b. Here dd denotes N_a − N_b, and the atom corresponds to dd = 0. The premise is Q = C(C+3) − C²/4, with C = dd − 2.

The theorems check the resulting algebra for real nn and dd.
-/

open Real

namespace TwoAlgebraicStepsInTheSo

/-- With j = (nn − 1)/2 and Q = −3, the expression 2(4j(j+1) + nn²) − Q for the sum of squares of the generators on level nn equals 4nn² + 1. -/
theorem generator_sum_of_squares_eigenvalue (nn : ℝ) :
    2 * (4 * ((nn - 1) / 2) * ((nn + 1) / 2) + nn ^ 2) + 3 = 4 * nn ^ 2 + 1 := by
  ring

/-- With C = dd − 2, the Casimir expression C(C+3) − C²/4 in the oscillator sector with N_a − N_b = dd equals (3/4)(dd² − 4). -/
theorem casimir_value_from_occupation_difference (dd : ℝ) :
    (dd - 2) * (dd + 1) - (dd - 2) ^ 2 / 4 = 3 * (dd ^ 2 - 4) / 4 := by
  ring

end TwoAlgebraicStepsInTheSo
